import Mathlib

/-!
# Depth profile of the energy a laser-heated metal lattice receives from diffusing electrons

A short laser pulse is absorbed in a metal filling the depths z ≥ 0. The heated electrons diffuse with constant conductivity K and pass energy to the lattice with constant coupling G. The lattice is a cold sink that conducts no heat, and no heat leaves through the surface. FF is the absorbed fluence (energy per area), dd the optical depth over which the light intensity falls by the factor e, and LL = √(K/G) the coupling length. For dd ≠ LL, the total energy per volume that the lattice receives is taken as given:

u(z) = FF (dd exp(−z/dd) − LL exp(−z/LL))/(dd² − LL²).

At dd = LL, numerator and denominator both vanish. The first two theorems differentiate with respect to z, the third with respect to dd.
-/

open Real

namespace DepthProfileOfTheEnergyA

/-- When the optical depth and the coupling length differ, the lattice energy profile has zero slope at the surface: du/dz = 0 at z = 0. -/
theorem lattice_energy_slope_zero_at_surface (dd LL FF : ℝ) (hdd : 0 < dd) (hLL : 0 < LL) (hFF : 0 < FF) (hne : dd ^ 2 - LL ^ 2 ≠ 0) :
    deriv (fun z ↦ FF * (dd * exp ((-z) / dd) - LL * exp ((-z) / LL)) / (dd ^ 2 - LL ^ 2)) 0 = 0 := by
  have hder : HasDerivAt (fun z ↦ FF * (dd * exp ((-z) / dd) - LL * exp ((-z) / LL)) / (dd ^ 2 - LL ^ 2)) _ 0 :=
    (((((hasDerivAt_id' _).fun_neg.div_const dd).exp.const_mul dd).fun_sub (((hasDerivAt_id' _).fun_neg.div_const LL).exp.const_mul LL)).const_mul FF).div_const (dd ^ 2 - LL ^ 2)
  rw [hder.deriv]
  field_simp
  ring

/-- When the optical depth and the coupling length differ, the slope of the lattice energy profile at a depth z > 0 is du/dz = FF (exp(−z/LL) − exp(−z/dd))/(dd² − LL²). -/
theorem lattice_energy_slope_at_depth (z dd LL FF : ℝ) (hz : 0 < z) (hdd : 0 < dd) (hLL : 0 < LL) (hFF : 0 < FF)
    (hne : dd ^ 2 - LL ^ 2 ≠ 0) :
    deriv (fun z ↦ FF * (dd * exp ((-z) / dd) - LL * exp ((-z) / LL)) / (dd ^ 2 - LL ^ 2)) z = FF * (exp ((-z) / LL) - exp ((-z) / dd)) / (dd ^ 2 - LL ^ 2) := by
  have hder : HasDerivAt (fun z ↦ FF * (dd * exp ((-z) / dd) - LL * exp ((-z) / LL)) / (dd ^ 2 - LL ^ 2)) _ z :=
    (((((hasDerivAt_id' _).fun_neg.div_const dd).exp.const_mul dd).fun_sub (((hasDerivAt_id' _).fun_neg.div_const LL).exp.const_mul LL)).const_mul FF).div_const (dd ^ 2 - LL ^ 2)
  rw [hder.deriv]
  field_simp
  ring

/-- At a depth z > 0, the derivative of the numerator term dd exp(−z/dd) with respect to the optical depth dd, taken at dd = LL and divided by 2 LL, equals (1 + z/LL) exp(−z/LL)/(2 LL). -/
theorem optical_depth_derivative_quotient_at_equal_lengths (z LL : ℝ) (hz : 0 < z) (hLL : 0 < LL) :
    deriv (fun dd ↦ dd * exp ((-z) / dd)) LL / (2 * LL) = (1 + z / LL) * exp ((-z) / LL) / (2 * LL) := by
  have hder : HasDerivAt (fun dd ↦ dd * exp ((-z) / dd)) _ LL :=
    (hasDerivAt_id' _).fun_mul ((hasDerivAt_const _ (-z)).fun_div (hasDerivAt_id' _) (by positivity)).exp
  rw [hder.deriv]
  field_simp
  ring

end DepthProfileOfTheEnergyA
